import Mathlib

/-!
# Film strain and neutral plane in a bent two-foil laminate

A thin conducting film lies between a substrate foil of thickness a and a top foil of thickness b. The foils are linearly elastic, bonded without slip and bent without net force; the film's own stiffness is neglected. Ys is the plane-strain modulus of the substrate, and r is the top foil's plane-strain modulus divided by Ys. The ratio qab = (a² − r·b²)/(a·(a + r·b)) compares the film strain with the top foil to that without it, at equal curvature.

Two laminated strips give correlated estimates of the top-foil thickness that puts the neutral plane at the film. Va and Vb are the variances of the logarithms of these estimates, and Vc is their covariance. In the average of the logarithms, the first has the weight tw = (Vb − Vc)/(Va + Vb − 2·Vc) and the second 1 − tw.
-/

open Real

namespace FilmStrainAndNeutralPlaneIn

/-- If the top foil has the plane-strain modulus Ys·a²/b², so that modulus times thickness squared is equal for both foils, the neutral plane's height above the film, as given by the force balance, is zero. -/
theorem neutral_plane_at_film_of_modulus_thickness_sq_match (a b Ys : ℝ) (ha : 0 < a) (hb : 0 < b) (hYs : 0 < Ys) :
    (Ys * a ^ 2 / b ^ 2 * b ^ 2 - Ys * a ^ 2) / (2 * (Ys * a + Ys * a ^ 2 / b ^ 2 * b)) = 0 := by
  field_simp
  ring

/-- The film strain per curvature in the laminate, divided by its value a/2 on the bare substrate, equals qab. -/
theorem laminated_to_bare_strain_ratio (a b r Ys qab : ℝ) (ha : 0 < a) (hb : 0 < b) (hr : 0 < r) (hYs : 0 < Ys)
    (eqab : qab = (a ^ 2 - r * b ^ 2) / (a * (a + r * b))) :
    (-((r * Ys * b ^ 2 - Ys * a ^ 2) / (2 * (Ys * a + r * Ys * b)))) / (a / 2) = qab := by
  subst eqab
  field_simp
  ring

/-- The fraction by which the top foil lowers the film strain, 1 − qab, equals r·b·(a + b)/(a·(a + r·b)). -/
theorem one_sub_strain_ratio (a b r qab : ℝ) (ha : 0 < a) (hb : 0 < b) (hr : 0 < r)
    (eqab : qab = (a ^ 2 - r * b ^ 2) / (a * (a + r * b))) :
    1 - qab = r * b * (a + b) / (a * (a + r * b)) := by
  subst eqab
  field_simp
  ring

/-- The top-foil thickness plus qab times the substrate thickness equals a·(a + b)/(a + r·b). -/
theorem top_thickness_add_strain_ratio_mul_substrate_thickness (a b r qab : ℝ) (ha : 0 < a) (hb : 0 < b) (hr : 0 < r)
    (eqab : qab = (a ^ 2 - r * b ^ 2) / (a * (a + r * b))) :
    b + qab * a = a * (a + b) / (a + r * b) := by
  subst eqab
  field_simp
  ring

/-- With the weights tw and 1 − tw, the variance of the average of the two logarithms is (Va·Vb − Vc²)/(Va + Vb − 2·Vc). -/
theorem variance_of_weighted_average_of_correlated_estimates (Va Vb Vc tw : ℝ) (hVa : 0 < Va) (hVb : 0 < Vb) (hVc : 0 < Vc)
    (hne : Va + Vb - 2 * Vc ≠ 0) (etw : tw = (Vb - Vc) / (Va + Vb - 2 * Vc)) :
    tw ^ 2 * Va + (1 - tw) ^ 2 * Vb + 2 * tw * (1 - tw) * Vc = (Va * Vb - Vc ^ 2) / (Va + Vb - 2 * Vc) := by
  subst etw
  grind

end FilmStrainAndNeutralPlaneIn
